import Mathlib

/-!
# Strain fluctuations at constant tension: adiabatic compliance of a model and shear softening

At fixed tension, a cell of reference volume V₀ has strain covariance kT/V₀ times the compliance: isothermal at fixed temperature, adiabatic (for large cells) at fixed enthalpy.

A model with one strain x has density of states (E/V₀−cx²/2)ⁿ exp(nγx) at energy E. Here cc is the isothermal stiffness c, gam is γ, and th is θ = νkT, with ν = n/V₀. At fixed tension, the thermal expansion is α = γνk/c and the large-n heat capacity is K = V₀νk(1+γ²θ/c). The adiabatic compliance is 1/c−V₀Tα²/K.

For a cubic crystal above a martensitic transition, the shear stiffness C′ = (C₁₁−C₁₂)/2 is assumed proportional to T−T₀. The shear strain η₁₁−η₂₂ then has variance kT/(V₀C′), proportional to T/(T−T₀). Here tau is the temperature T, and tau0 is T₀, where C′ extrapolates to zero.
-/

open Real

namespace StrainFluctuationsAtConstantTensionAdiabatic

/-- For positive c, θ and γ, the model's adiabatic compliance, given as the isothermal compliance 1/c minus the thermal correction θ(γ/c)²/(1 + θγ²/c), equals 1/(c + γ²θ). -/
theorem model_adiabatic_compliance_simplifies (cc th gam : ℝ) (hcc : 0 < cc) (hth : 0 < th) (hgam : 0 < gam) :
    1 / cc - th * (gam / cc) ^ 2 / (1 + th * gam ^ 2 / cc) = 1 / (cc + gam ^ 2 * th) := by
  field_simp
  ring

/-- For positive T and T₀ with T ≠ T₀, the temperature factor T/(T − T₀) of the shear strain variance has the derivative −T₀/(T − T₀)² with respect to T. -/
theorem deriv_shear_variance_temperature_factor (tau tau0 : ℝ) (htau : 0 < tau) (htau0 : 0 < tau0) (hne : tau - tau0 ≠ 0)
    (hne1 : (tau - tau0) ^ 2 ≠ 0) :
    deriv (fun tau ↦ tau / (tau - tau0)) tau = (-tau0) / (tau - tau0) ^ 2 := by
  have hder : HasDerivAt (fun tau ↦ tau / (tau - tau0)) _ tau :=
    (hasDerivAt_id' _).fun_div ((hasDerivAt_id' _).sub_const tau0) hne
  rw [hder.deriv]
  ring

end StrainFluctuationsAtConstantTensionAdiabatic
